import Mathlib

/-!
# Depletion bias of the apparent activation energy in second-order thermal desorption

An adsorbate of coverage θ desorbs, without readsorption, at the rate r = −dθ/dt = kθ², with k = ν·exp(−E/(RT)) and constant ν and E. The surface is heated with 1/T linear in time t, so k = kk·exp(lam·t), where kk is k at t = 0 and lam = d(ln k)/dt is constant. The initial coverage is p, and f = 1 − θ/p is the desorbed fraction. The reduced rate constant is w = p·k/lam, its logarithm is s, and w0 is w at the ramp's start. The reduced rate is r/(lam·p). A cold start (initial temperature tending to zero) gives f = w/(1+w). The apparent activation energy E_app = −R·d(ln r)/d(1/T) satisfies E_app/E = d(ln r)/ds = w·d(ln r)/dw. The trial order m is used to correct for depletion.
-/

open Real

namespace DepletionBiasOfTheApparentActivation

/-- The cold-start coverage θ(t) = p/(1 + p·k/lam), with k = kk·exp(lam·t), satisfies the second-order rate law −dθ/dt = kθ². -/
theorem cold_start_coverage_solves_second_order_rate_law (p kk lam t : ℝ) (hp : 0 < p) (hkk : 0 < kk) (hlam : 0 < lam) :
    -deriv (fun t ↦ p / (1 + p * kk * exp (lam * t) / lam)) t = kk * exp (lam * t) * (p / (1 + p * kk * exp (lam * t) / lam)) ^ 2 := by
  have hder : HasDerivAt (fun t ↦ p / (1 + p * kk * exp (lam * t) / lam)) _ t :=
    (hasDerivAt_const _ p).fun_div (((((hasDerivAt_id' _).const_mul lam).exp.const_mul (p * kk)).div_const lam).const_add 1) (by positivity)
  rw [hder.deriv]
  field_simp
  ring

/-- The cold-start reduced rate w/(1 + w)² equals f(1 − f), where f = w/(1 + w) is the desorbed fraction. -/
theorem reduced_rate_eq_desorbed_times_remaining_fraction (w : ℝ) (hw : 0 < w) :
    w / (1 + w) ^ 2 = w / (1 + w) * (1 - w / (1 + w)) := by
  field_simp
  ring

/-- For a cold start, the derivative with respect to s of the logarithm of the reduced rate eˢ/(1 + eˢ)², which is E_app/E, equals 1 − 2f with f = eˢ/(1 + eˢ). -/
theorem cold_start_log_rate_slope_eq_one_sub_twice_desorbed_fraction (s : ℝ) :
    deriv (fun s ↦ log (exp s / (1 + exp s) ^ 2)) s = 1 - 2 * exp s / (1 + exp s) := by
  have hder : HasDerivAt (fun s ↦ log (exp s / (1 + exp s) ^ 2)) _ s :=
    ((hasDerivAt_id' _).exp.fun_div (((hasDerivAt_id' _).exp.const_add 1).fun_pow 2) (by positivity)).log (by positivity)
  rw [hder.deriv]
  field_simp
  ring

/-- For a ramp starting at a finite temperature, the reduced rate is w/(1 + w − w0)² and the desorbed fraction is f = (w − w0)/(1 + w − w0). Then w times the derivative of the logarithm of this rate with respect to w, which is E_app/E, equals 1 − 2f − 2·w0·(1 − f). -/
theorem log_rate_slope_for_finite_starting_temperature (w w0 : ℝ) (hw : 0 < w) (hw0 : 0 < w0) (hne : (1 + w - w0) ^ 2 ≠ 0)
    (hne1 : 1 + w - w0 ≠ 0) :
    w * deriv (fun w ↦ log (w / (1 + w - w0) ^ 2)) w = 1 - 2 * (w - w0) / (1 + w - w0) - 2 * w0 * (1 - (w - w0) / (1 + w - w0)) := by
  have hder : HasDerivAt (fun w ↦ log (w / (1 + w - w0) ^ 2)) _ w :=
    ((hasDerivAt_id' _).fun_div ((((hasDerivAt_id' _).const_add 1).sub_const w0).fun_pow 2) hne).log (by positivity)
  rw [hder.deriv]
  field_simp
  ring

/-- Let the cold-start reduced rate be divided by (1 − f)ᵐ with a trial order m > 0, which adds m·ln(1 + w) to its logarithm. Then w times the derivative of this logarithm with respect to w, the ratio of the corrected apparent energy to E, equals 1 − (2 − m)f with f = w/(1 + w). -/
theorem log_rate_slope_after_trial_order_correction (w m : ℝ) (hw : 0 < w) (hm : 0 < m) :
    w * deriv (fun w ↦ log (w / (1 + w) ^ 2) + m * log (1 + w)) w = 1 - (2 - m) * w / (1 + w) := by
  have hder : HasDerivAt (fun w ↦ log (w / (1 + w) ^ 2) + m * log (1 + w)) _ w :=
    (((hasDerivAt_id' _).fun_div (((hasDerivAt_id' _).const_add 1).fun_pow 2) (by positivity)).log (by positivity)).fun_add ((((hasDerivAt_id' _).const_add 1).log (by positivity)).const_mul m)
  rw [hder.deriv]
  field_simp
  ring

end DepletionBiasOfTheApparentActivation
